import Mathlib

/-!
# Elastic moduli of an isotropic solid and of a crystal with harmonic bonds

Two model solids are considered. The first is an isotropic elastic medium with bulk modulus Bs and Poisson ratio nus. Its shear modulus is G = 3·Bs·(1 − 2·nus)/(2(1 + nus)), and its longitudinal modulus, the density times the squared speed of longitudinal sound, is Bs + 4G/3.

The second is a static face-centred cubic crystal whose energy is a sum of nearest-neighbour pair energies ½k(r − d₀)², where r is the neighbour distance, k the bond stiffness and d₀ the rest length. Here d = r/d₀ is the neighbour distance in units of d₀, and Bh is the bulk modulus in units of k/d₀. In the same units the pressure is −2√2(d − 1)/d². Since the volume is proportional to d³, the bulk modulus is −d/3 times the derivative of the pressure with respect to d.
-/

open Real

namespace ElasticModuliOfAnIsotropicSolid

/-- For positive bulk modulus and Poisson ratio, the longitudinal modulus Bs + 4G/3 of the isotropic medium equals 3·Bs·(1 − nus)/(1 + nus). -/
theorem longitudinal_modulus_from_bulk_modulus_and_poisson_ratio (Bs nus : ℝ) (hBs : 0 < Bs) (hnus : 0 < nus) :
    Bs + 4 / 3 * (3 * Bs * (1 - 2 * nus) / (2 * (1 + nus))) = 3 * Bs * (1 - nus) / (1 + nus) := by
  field_simp
  ring

/-- The bulk modulus of the crystal with harmonic bonds, obtained from the derivative of its pressure with respect to the neighbour distance, is (2√2/3)(2 − d)/d². -/
theorem bulk_modulus_of_harmonic_bond_crystal (d Bh : ℝ) (hd : 0 < d)
    (eBh : Bh = (-d) * deriv (fun d ↦ (-2) * √2 * (d - 1) / d ^ 2) d / 3) :
    Bh = 2 * √2 / 3 * (2 - d) / d ^ 2 := by
  subst eBh
  have hder : HasDerivAt (fun d ↦ (-2) * √2 * (d - 1) / d ^ 2) _ d :=
    (((hasDerivAt_id' _).sub_const 1).const_mul ((-2) * √2)).fun_div ((hasDerivAt_id' _).fun_pow 2) (by positivity)
  rw [hder.deriv]
  field_simp
  ring

end ElasticModuliOfAnIsotropicSolid
